import Mathlib

/-!
# Spaces and lines in self-aligned quadruple patterning

Mandrels of width mw repeat with pitch P. First spacers of width s1 form on both sidewalls of each mandrel, and the mandrels are removed. Second spacers of width s2 form on both sidewalls of the first spacers, which are then removed. The second spacers remain as the final lines, four per period. Each spacer width is the same on every sidewall.

Positions are measured from the centre of a mandrel to the right. The first final line begins at e1 = mw/2 − s2 and ends at mw/2; the second begins at e3 = mw/2 + s1 and ends at e4 = mw/2 + s1 + s2. The pattern is symmetric about the mandrel centre and about P/2. The widths of the spaces are co (core, within the mandrel footprint), sp (where a first spacer stood, twice per period) and ga (gap, between neighbouring mandrels).
-/

open Real

namespace SpacesAndLinesInSelfAligned

/-- The width of the core space is the mandrel width minus twice the width of the second spacer. -/
theorem core_space_eq_mandrel_width_sub_two_second_spacers (mw s2 e1 co : ℝ) (hmw : 0 < mw) (hs2 : 0 < s2) (ee1 : e1 = mw / 2 - s2)
    (eco : co = 2 * e1) :
    co = mw - 2 * s2 := by
  subst eco ee1
  ring

/-- The width of the gap space is the mandrel pitch minus the mandrel width, twice the first spacer width and twice the second spacer width. -/
theorem gap_space_eq_pitch_sub_mandrel_and_spacers (P mw s1 s2 e4 ga : ℝ) (hP : 0 < P) (hmw : 0 < mw) (hs1 : 0 < s1) (hs2 : 0 < s2)
    (ee4 : e4 = mw / 2 + s1 + s2) (ega : ga = P - e4 - e4) :
    ga = P - mw - 2 * s1 - 2 * s2 := by
  subst ega ee4
  ring

/-- The widths of the four final lines, the two spacer spaces, the core space and the gap space add up to the mandrel pitch. -/
theorem lines_and_spaces_sum_to_pitch (P mw s1 s2 e1 co e4 ga e3 sp : ℝ) (hP : 0 < P) (hmw : 0 < mw) (hs1 : 0 < s1)
    (hs2 : 0 < s2) (ee1 : e1 = mw / 2 - s2) (eco : co = 2 * e1) (ee4 : e4 = mw / 2 + s1 + s2)
    (ega : ga = P - e4 - e4) (ee3 : e3 = mw / 2 + s1) (esp : sp = e3 - mw / 2) :
    4 * s2 + 2 * sp + co + ga = P := by
  subst esp ee3 ega ee4 eco ee1
  ring

/-- The four distances between the centres of neighbouring final lines in one period, each a space plus one line width, add up to the mandrel pitch. -/
theorem line_center_distances_sum_to_pitch (P mw s1 s2 e1 co e4 ga e3 sp : ℝ) (hP : 0 < P) (hmw : 0 < mw) (hs1 : 0 < s1)
    (hs2 : 0 < s2) (ee1 : e1 = mw / 2 - s2) (eco : co = 2 * e1) (ee4 : e4 = mw / 2 + s1 + s2)
    (ega : ga = P - e4 - e4) (ee3 : e3 = mw / 2 + s1) (esp : sp = e3 - mw / 2) :
    2 * (sp + s2) + (co + s2) + (ga + s2) = P := by
  subst esp ee3 ega ee4 eco ee1
  ring

end SpacesAndLinesInSelfAligned
